import Mathlib

/-!
# Swept two-component condensate: interaction energy and the area integrand at the loop edge

Bosons with two radio-frequency-coupled states share one fixed orbital in mean-field theory, with contact interactions and a detuning swept through resonance. The imbalance s is the population fraction of state 2 minus that of state 1; nd is the mean density; gaa, gbb and gab are the contact couplings within state 1, within state 2 and between them. With ħc = nd·(2·gab − gaa − gbb)/2 and Rabi frequency v, the lower level has a loop for c > v. The followed branch ends at s = −sig, where sig = √(1 − (v/c)^(2/3)), and us = s + sig is the displacement from this fold. The slow-sweep tunnelling probability is the area enclosed by the frozen-detuning orbit through the fold, divided by 4π. This area is the time integral of (1 − s)·dφ/dt, with φ the relative phase minus π; on that orbit the integrand equals c·us²(3·sig − us)/(2(1 − sig + us)).
-/

open Real

namespace SweptTwoComponentCondensateInteractionEnergy

/-- For positive s, density and couplings, the interaction energy per atom at populations (1 − s)/2 and (1 + s)/2 equals the constant nd·(gaa + gbb + 2·gab)/8, minus s/2 times nd·(gaa − gbb)/2, minus s²/4 times nd·(2·gab − gaa − gbb)/2. -/
theorem interaction_energy_quadratic_in_imbalance (s gaa gbb gab nd : ℝ) (hs : 0 < s) (hgaa : 0 < gaa) (hgbb : 0 < gbb) (hgab : 0 < gab)
    (hnd : 0 < nd) :
    nd / 2 * (gaa * ((1 - s) / 2) ^ 2 + gbb * ((1 + s) / 2) ^ 2 + 2 * gab * (1 - s) * (1 + s) / 4) = nd * (gaa + gbb + 2 * gab) / 8 - nd * (gaa - gbb) / 2 * s / 2 - nd * (2 * gab - gaa - gbb) / 2 * s ^ 2 / 4 := by
  ring

/-- For positive s and sig, with us = s + sig, the area integrand divided by c, us²(3·sig − us)/(2(1 − sig + us)), equals the polynomial (sig + 1/2)·us − us²/2 minus the rational term (sig + 1/2)(1 − sig)·us/(1 − sig + us). -/
theorem edge_orbit_area_integrand_decomposition (s sig us : ℝ) (hs : 0 < s) (hsig : 0 < sig) (hne : 2 * (1 - sig + us) ≠ 0)
    (hne1 : 1 - sig + us ≠ 0) (eus : us = s + sig) :
    us ^ 2 * (3 * sig - us) / (2 * (1 - sig + us)) = (sig + 1 / 2) * us - us ^ 2 / 2 - (sig + 1 / 2) * (1 - sig) * us / (1 - sig + us) := by
  subst eus
  field_simp
  ring

end SweptTwoComponentCondensateInteractionEnergy
